import Mathlib

/-!
# Charge sharing between three DRAM cells and a bit line

Three equal DRAM memory cells, each of capacitance cc, are connected together to a floating bit line of capacitance cb, precharged to v/2, where v is the full level of a stored one. Before the connection, k of the cells store a one and sit at the level u, which may have decayed from v; the other 3 − k store a zero and sit at level 0. The other side of each cell capacitor is held at the constant plate potential p. After the connection, cells and bit line share the final voltage vf. The shift of the bit line is its final voltage minus v/2. The premises are linear capacitors, conserved charge and complete equalisation.
-/

open Real

namespace ChargeSharingBetweenThreeDramCells

/-- If the final voltage is v/2 plus the shift cc·(k·u − 3v/2)/(3cc + cb), the total charge on the three cells and the bit line is the same before and after they are connected. -/
theorem charge_conserved_of_final_voltage (cc cb v u p k vf : ℝ) (hcc : 0 < cc) (hcb : 0 < cb) (hv : 0 < v) (hu : 0 < u)
    (evf : vf = v / 2 + cc * (k * u - 3 * v / 2) / (3 * cc + cb)) :
    k * cc * (u - p) + (3 - k) * cc * (0 - p) + cb * v / 2 = 3 * cc * (vf - p) + cb * vf := by
  subst evf
  field_simp
  ring

/-- When the ones are at their full level v, the shift cc·(k·v − 3v/2)/(3cc + cb) equals (2k − 3)·cc·v/(2(3cc + cb)). -/
theorem bit_line_shift_of_full_level_ones (cc cb v k : ℝ) (hcc : 0 < cc) (hcb : 0 < cb) (hv : 0 < v) :
    cc * (k * v - 3 * v / 2) / (3 * cc + cb) = (2 * k - 3) * cc * v / (2 * (3 * cc + cb)) := by
  field_simp

end ChargeSharingBetweenThreeDramCells
